import Mathlib

/-!
# Interface traps and the subthreshold slope of a MOSFET

An n-channel MOSFET with a uniformly doped body is in weak inversion; the channel electrons' charge is neglected in the electrostatics. u is the surface potential. Per area, Co is the oxide capacitance and w the constant interface-trap capacitance. The gate voltage, without constant offsets, is u + (k√u + w·u)/Co, where k√u is the magnitude of the depletion charge per area. In the theorem with depth x, k√u is instead the depletion width.

For lagging traps, the surface potential rises linearly from equilibrium at time t = 0. nu is the number of added trapped electrons per area, r·t its equilibrium value and tau the relaxation time.

For two channel sections in series, V is the gate voltage from a reference point, l1 and l2 are the section resistances at V = 0 in a common unit, and m1 and m2 are the gate-voltage increases that reduce them by a factor e.
-/

open Real

namespace InterfaceTrapsAndTheSubthresholdSlope

/-- The derivative of the gate voltage with respect to the surface potential is one plus the ratio of the summed depletion and trap capacitances to the oxide capacitance. The depletion capacitance per area is k/(2√u). -/
theorem deriv_gate_voltage_wrt_surface_potential (u k w Co : ℝ) (hu : 0 < u) (hk : 0 < k) (hw : 0 < w) (hCo : 0 < Co) :
    deriv (fun u ↦ u + (k * √u + w * u) / Co) u = 1 + (k / (2 * √u) + w) / Co := by
  have hder : HasDerivAt (fun u ↦ u + (k * √u + w * u) / Co) _ u :=
    (hasDerivAt_id' _).fun_add (((((hasDerivAt_id' _).sqrt (by positivity)).const_mul k).fun_add ((hasDerivAt_id' _).const_mul w)).div_const Co)
  rw [hder.deriv]
  ring

/-- At fixed depth x, the derivative of the parabolic depletion potential with respect to the surface potential is one minus the ratio of x to the depletion width. -/
theorem deriv_depletion_potential_wrt_surface_potential (x u k : ℝ) (hx : 0 < x) (hu : 0 < u) (hk : 0 < k) :
    deriv (fun u ↦ u * (1 - x / (k * √u)) ^ 2) u = 1 - x / (k * √u) := by
  have hder : HasDerivAt (fun u ↦ u * (1 - x / (k * √u)) ^ 2) _ u :=
    (hasDerivAt_id' _).fun_mul ((((hasDerivAt_const _ x).fun_div (((hasDerivAt_id' _).sqrt (by positivity)).const_mul k) (by positivity)).const_sub 1).fun_pow 2)
  rw [hder.deriv]
  grind

/-- The given expression for the number of added trapped electrons satisfies the relaxation equation with time constant tau and the linearly rising equilibrium value r·t. -/
theorem trapped_electrons_satisfy_relaxation_equation (t tau r nu : ℝ) (ht : 0 < t) (htau : 0 < tau) (hr : 0 < r)
    (enu : nu = r * (t - tau * (1 - exp ((-t) / tau)))) :
    tau * deriv (fun t ↦ r * (t - tau * (1 - exp ((-t) / tau)))) t + nu = r * t := by
  subst enu
  have hder : HasDerivAt (fun t ↦ r * (t - tau * (1 - exp ((-t) / tau)))) _ t :=
    ((hasDerivAt_id' _).fun_sub ((((hasDerivAt_id' _).fun_neg.div_const tau).exp.const_sub 1).const_mul tau)).const_mul r
  rw [hder.deriv]
  field_simp
  ring

/-- At time t in the sweep, the ratio of the trap filling rate to the rate r at which the equilibrium filling rises is 1 − exp(−t/tau). -/
theorem trap_filling_rate_ratio_during_sweep (t tau r : ℝ) (ht : 0 < t) (htau : 0 < tau) (hr : 0 < r) :
    deriv (fun t ↦ r * (t - tau * (1 - exp ((-t) / tau)))) t / r = 1 - exp ((-t) / tau) := by
  have hder : HasDerivAt (fun t ↦ r * (t - tau * (1 - exp ((-t) / tau)))) _ t :=
    ((hasDerivAt_id' _).fun_sub ((((hasDerivAt_id' _).fun_neg.div_const tau).exp.const_sub 1).const_mul tau)).const_mul r
  rw [hder.deriv]
  field_simp

/-- For two channel sections in series at fixed drain bias, the derivative of the logarithm of the current with respect to gate voltage is the mean of 1/m1 and 1/m2, weighted by the resistances of the sections at that gate voltage. -/
theorem log_current_slope_eq_resistance_weighted_mean (V l1 l2 m1 m2 : ℝ) (hV : 0 < V) (hl1 : 0 < l1) (hl2 : 0 < l2) (hm1 : 0 < m1)
    (hm2 : 0 < m2) :
    deriv (fun V ↦ -log (l1 * exp ((-V) / m1) + l2 * exp ((-V) / m2))) V = (l1 * exp ((-V) / m1) / m1 + l2 * exp ((-V) / m2) / m2) / (l1 * exp ((-V) / m1) + l2 * exp ((-V) / m2)) := by
  have hder : HasDerivAt (fun V ↦ -log (l1 * exp ((-V) / m1) + l2 * exp ((-V) / m2))) _ V :=
    (((((hasDerivAt_id' _).fun_neg.div_const m1).exp.const_mul l1).fun_add (((hasDerivAt_id' _).fun_neg.div_const m2).exp.const_mul l2)).log (by positivity)).fun_neg
  rw [hder.deriv]
  ring

end InterfaceTrapsAndTheSubthresholdSlope
